import Mathlib

/-!
# Darwin–Fowler occupation numbers: identities for a three-level system and for harmonic modes

Identical, distinguishable systems share a fixed total energy, all microstates being equally probable. Energies are in units of a common quantum.

First, a system has levels of energy 0, 1, 3, with Boltzmann weights (degeneracy included) 1, wa, wb and probabilities pa, pb, pc. Ua is its mean energy, da, db, dc are the level energies minus Ua, and s2a is the energy variance. The variable t is ln(x/x₀), with x the generating function's argument and x₀ its saddle point.

Second, m harmonic modes of equal frequency share k quanta; u = k/m, z = 1/m, and nᵣ counts modes holding r quanta. pu0 and pu3 are one mode's Boltzmann probabilities for 0 and 3 quanta; s2u and k3u are its energy variance and third central moment. The expressions for the moments of nᵣ, from counting microstates, are taken as given.
-/

open Real

namespace DarwinFowlerOccupationNumbersIdentitiesFor

/-- For levels of energy 0, 1 and 3, the derivative of the logarithm of the generating function with respect to t, at t = 0, equals the mean energy Ua. -/
theorem three_level_deriv_log_generating_function_eq_mean_energy (wa wb pb pc Ua : ℝ) (hwa : 0 < wa) (hwb : 0 < wb) (epb : pb = wa / (1 + wa + wb))
    (epc : pc = wb / (1 + wa + wb)) (eUa : Ua = pb + 3 * pc) :
    deriv (fun t ↦ log (1 + wa * exp t + wb * exp (3 * t))) 0 = Ua := by
  subst eUa epc epb
  have hder : HasDerivAt (fun t ↦ log (1 + wa * exp t + wb * exp (3 * t))) _ 0 :=
    ((((hasDerivAt_id' _).exp.const_mul wa).const_add 1).fun_add (((hasDerivAt_id' _).const_mul 3).exp.const_mul wb)).log (by positivity)
  rw [hder.deriv]
  simp
  ring

/-- For one system with energy E = 0, 1 or 3, let χ be 1 in the middle level and 0 otherwise. The Boltzmann mean square of χ − pb − pb·db·(E − Ua)/s2a equals pb·(1 − pb − pb·db²/s2a), the expression for that level's leading occupation variance per system. -/
theorem three_level_mean_square_residual_eq_variance_coefficient (wa wb pb pc Ua da db dc pa s2a : ℝ) (hwa : 0 < wa) (hwb : 0 < wb) (hne : s2a ≠ 0)
    (epb : pb = wa / (1 + wa + wb)) (epc : pc = wb / (1 + wa + wb)) (eUa : Ua = pb + 3 * pc)
    (eda : da = -Ua) (edb : db = 1 - Ua) (edc : dc = 3 - Ua) (epa : pa = 1 / (1 + wa + wb))
    (es2a : s2a = pa * da ^ 2 + pb * db ^ 2 + pc * dc ^ 2) :
    pa * ((-pb) - pb * db * da / s2a) ^ 2 + pb * (1 - pb - pb * db * db / s2a) ^ 2 + pc * ((-pb) - pb * db * dc / s2a) ^ 2 = pb * (1 - pb - pb * db ^ 2 / s2a) := by
  subst es2a epa edc edb eda eUa epc epb
  field_simp
  ring

/-- The counted mean fraction ⟨n₃⟩/m of modes holding three quanta, written in u and z and evaluated at z = 0, equals the Boltzmann probability pu3 = u³/(1 + u)⁴. -/
theorem three_quanta_fraction_at_leading_order_eq_boltzmann (u pu3 : ℝ) (hu : 0 < u)
    (hne : (1 + u - 0) * (1 + u - 2 * 0) * (1 + u - 3 * 0) * (1 + u - 4 * 0) ≠ 0)
    (epu3 : pu3 = u ^ 3 / (1 + u) ^ 4) :
    (1 - 0) * u * (u - 0) * (u - 2 * 0) / ((1 + u - 0) * (1 + u - 2 * 0) * (1 + u - 3 * 0) * (1 + u - 4 * 0)) = pu3 := by
  subst epu3
  ring

/-- With the counted expressions for the moments of the number n₀ of unexcited modes, the variance ⟨n₀(n₀ − 1)⟩ + ⟨n₀⟩ − ⟨n₀⟩² equals m(m − 1)k(k − 1)/((k + m − 1)²(k + m − 2)). -/
theorem unexcited_modes_variance_closed_form (m k : ℝ) (hm : 0 < m) (hk : 0 < k) (hne : (k + m - 1) * (k + m - 2) ≠ 0)
    (hne1 : k + m - 1 ≠ 0) (hne2 : (k + m - 1) ^ 2 * (k + m - 2) ≠ 0) :
    m * (m - 1) ^ 2 * (m - 2) / ((k + m - 1) * (k + m - 2)) + m * (m - 1) / (k + m - 1) - (m * (m - 1) / (k + m - 1)) ^ 2 = m * (m - 1) * k * (k - 1) / ((k + m - 1) ^ 2 * (k + m - 2)) := by
  grind

/-- The counted mean fraction of unexcited modes, ⟨n₀⟩/m = (1 − z)/(1 + u − z), has the derivative −pu0·u/(1 + u) with respect to z at z = 0 and fixed u. -/
theorem unexcited_fraction_first_order_coefficient (u pu0 : ℝ) (hu : 0 < u) (hne : 1 + u - 0 ≠ 0) (epu0 : pu0 = 1 / (1 + u)) :
    deriv (fun z ↦ (1 - z) / (1 + u - z)) 0 = (-pu0) * u / (1 + u) := by
  subst epu0
  have hder : HasDerivAt (fun z ↦ (1 - z) / (1 + u - z)) _ 0 :=
    ((hasDerivAt_id' _).const_sub 1).fun_div ((hasDerivAt_id' _).const_sub (1 + u)) (by positivity)
  rw [hder.deriv]
  field_simp
  ring

/-- At z = 0 and fixed u, the derivative of the counted mean fraction of unexcited modes with respect to z equals the saddle-point expression for its 1/m coefficient, pu0·(1/2 − u²/(2·s2u) − k3u·u/(2·s2u²)). -/
theorem unexcited_fraction_first_order_eq_saddle_point_correction (u k3u pu0 s2u : ℝ) (hu : 0 < u) (hne : 1 + u - 0 ≠ 0)
    (ek3u : k3u = u * (1 + u) * (1 + 2 * u)) (epu0 : pu0 = 1 / (1 + u))
    (es2u : s2u = u * (1 + u)) :
    deriv (fun z ↦ (1 - z) / (1 + u - z)) 0 = pu0 * (1 / 2 - u ^ 2 / (2 * s2u) - k3u * u / (2 * s2u ^ 2)) := by
  subst es2u epu0 ek3u
  have hder : HasDerivAt (fun z ↦ (1 - z) / (1 + u - z)) _ 0 :=
    ((hasDerivAt_id' _).const_sub 1).fun_div ((hasDerivAt_id' _).const_sub (1 + u)) (by positivity)
  rw [hder.deriv]
  field_simp
  ring

/-- The counted variance of the number of unexcited modes divided by m, written in u and z and evaluated at z = 0, equals u²/(1 + u)³. -/
theorem unexcited_variance_per_mode_at_leading_order (u : ℝ) (hu : 0 < u) (hne : (1 + u - 0) ^ 2 * (1 + u - 2 * 0) ≠ 0) :
    (1 - 0) * u * (u - 0) / ((1 + u - 0) ^ 2 * (1 + u - 2 * 0)) = u ^ 2 / (1 + u) ^ 3 := by
  ring

end DarwinFowlerOccupationNumbersIdentitiesFor
